import Mathlib

/-!
# Damped oscillator with bath memory: variance growth and initial slope of the amplitude

An oscillator couples linearly, in rotating-wave form, to independent thermal modes of common occupation n̄, starting from a product state. Its amplitude decays by a factor u(t). Its phase-space Green function is Gaussian with variance σ = N(1−u²), where N = n̄+(1−s)/2 and s = 1, 0, −1 selects the P, Wigner or Q function. The time-dependent damping rate is γ = −(2/u)du/dt.

A Lorentzian bath with memory time τ and Markov energy decay rate κ gives, for ε = κτ < ½,

u = [r₊exp(−r₋t) − r₋exp(−r₊t)]/(r₊−r₋), r± = [1±√(1−2ε)]/(2τ).

In the theorems, Nn is N, ep is ε, and x is t/τ. The symbols uc, sc and gc are u, σ and γ at time t in the special case r₋ = 1, r₊ = 3 (ε = 3/8, time in units of 4τ).
-/

open Real

namespace DampedOscillatorWithBathMemoryVariance

/-- For the particular amplitude factor u = (3exp(−t) − exp(−3t))/2, with t > 0, N > 0 and u ≠ 0, the variance σ = N(1 − u²) obeys dσ/dt = γ(N − σ), where γ = −(2/u) du/dt. -/
theorem variance_rate_equation_for_decay_rates_one_and_three (t Nn uc gc sc : ℝ) (ht : 0 < t) (hNn : 0 < Nn) (hne : uc ≠ 0)
    (euc : uc = (3 * exp (-t) - exp ((-3) * t)) / 2)
    (egc : gc = (-2) * deriv (fun t ↦ (3 * exp (-t) - exp ((-3) * t)) / 2) t / uc)
    (esc : sc = Nn * (1 - uc ^ 2)) :
    deriv (fun t ↦ Nn * (1 - ((3 * exp (-t) - exp ((-3) * t)) / 2) ^ 2)) t = gc * (Nn - sc) := by
  subst esc egc euc
  have hder1 : HasDerivAt (fun t ↦ Nn * (1 - ((3 * exp (-t) - exp ((-3) * t)) / 2) ^ 2)) _ t :=
    ((((((hasDerivAt_id' _).fun_neg.exp.const_mul 3).fun_sub ((hasDerivAt_id' _).const_mul (-3)).exp).div_const 2).fun_pow 2).const_sub 1).const_mul Nn
  have hder2 : HasDerivAt (fun t ↦ (3 * exp (-t) - exp ((-3) * t)) / 2) _ t :=
    (((hasDerivAt_id' _).fun_neg.exp.const_mul 3).fun_sub ((hasDerivAt_id' _).const_mul (-3)).exp).div_const 2
  rw [hder1.deriv, hder2.deriv]
  grind

/-- For 0 < ε < ½, the amplitude factor u of the Lorentzian bath, written as a function of x = t/τ, satisfies 1 + du/dx = 1 at x = 0. That is, its initial slope is zero. -/
theorem lorentzian_amplitude_has_zero_initial_slope (ep : ℝ) (hep : 0 < ep) (hne : (1 + √(1 - 2 * ep)) / 2 - (1 - √(1 - 2 * ep)) / 2 ≠ 0) :
    1 + deriv (fun x ↦ ((1 + √(1 - 2 * ep)) / 2 * exp ((-((1 - √(1 - 2 * ep)) / 2)) * x) - (1 - √(1 - 2 * ep)) / 2 * exp ((-((1 + √(1 - 2 * ep)) / 2)) * x)) / ((1 + √(1 - 2 * ep)) / 2 - (1 - √(1 - 2 * ep)) / 2)) 0 = 1 := by
  have hder : HasDerivAt (fun x ↦ ((1 + √(1 - 2 * ep)) / 2 * exp ((-((1 - √(1 - 2 * ep)) / 2)) * x) - (1 - √(1 - 2 * ep)) / 2 * exp ((-((1 + √(1 - 2 * ep)) / 2)) * x)) / ((1 + √(1 - 2 * ep)) / 2 - (1 - √(1 - 2 * ep)) / 2)) _ 0 :=
    ((((hasDerivAt_id' _).const_mul (-((1 - √(1 - 2 * ep)) / 2))).exp.const_mul ((1 + √(1 - 2 * ep)) / 2)).fun_sub (((hasDerivAt_id' _).const_mul (-((1 + √(1 - 2 * ep)) / 2))).exp.const_mul ((1 - √(1 - 2 * ep)) / 2))).div_const ((1 + √(1 - 2 * ep)) / 2 - (1 - √(1 - 2 * ep)) / 2)
  rw [hder.deriv]
  ring

end DampedOscillatorWithBathMemoryVariance
